import Mathlib

/-!
# Gibbs energy of MoS₂ decomposing into Mo and S₂ vapour in a carrier gas

A closed vessel at fixed temperature T and standard pressure is charged with an amount q of solid MoS₂ and an amount nn of argon carrier gas, whose standard potential is zero. The reaction MoS₂(s) → Mo(s) + S₂(g) produces an amount z of S₂. The solids are pure, the gas is ideal, and solid sulfur is absent. The symbol th is RT, with R the gas constant; gg is the standard potential of MoS₂, whose value depends on the element reference energies; dd is the standard reaction Gibbs energy; xx is the S₂ mole fraction in the gas. With log the natural logarithm, the Gibbs energy is

G(z) = q·gg + z·dd + th·[z·log(z/(z + nn)) + nn·log(nn/(z + nn))].

The theorems take their variables to be positive, including gg and dd.
-/

open Real

namespace GibbsEnergyOfMosDecomposingInto

/-- The derivative of G with respect to the amount z of S₂ is dd + th·log(z/(z + nn)): the standard reaction Gibbs energy plus RT times the logarithm of the S₂ mole fraction. -/
theorem gibbs_energy_derivative_wrt_s2_amount (z q nn th dd gg : ℝ) (hz : 0 < z) (hq : 0 < q) (hnn : 0 < nn) (hth : 0 < th)
    (hdd : 0 < dd) (hgg : 0 < gg) :
    deriv (fun z ↦ q * gg + z * dd + th * (z * log (z / (z + nn)) + nn * log (nn / (z + nn)))) z = dd + th * log (z / (z + nn)) := by
  have hder : HasDerivAt (fun z ↦ q * gg + z * dd + th * (z * log (z / (z + nn)) + nn * log (nn / (z + nn)))) _ z :=
    (((hasDerivAt_id' _).mul_const dd).const_add (q * gg)).fun_add ((((hasDerivAt_id' _).fun_mul (((hasDerivAt_id' _).fun_div ((hasDerivAt_id' _).add_const nn) (by positivity)).log (by positivity))).fun_add ((((hasDerivAt_const _ nn).fun_div ((hasDerivAt_id' _).add_const nn) (by positivity)).log (by positivity)).const_mul nn)).const_mul th)
  rw [hder.deriv]
  field_simp
  ring

/-- When the equilibrium relation dd = −th·log xx and the S₂ amount z = nn·xx/(1 − xx) are substituted into G, with 1 − xx and the total gas amount z + nn nonzero, the Gibbs energy equals q·gg + nn·th·log(1 − xx). -/
theorem gibbs_energy_at_equilibrium_mole_fraction (q nn th gg xx : ℝ) (hq : 0 < q) (hnn : 0 < nn) (hth : 0 < th) (hgg : 0 < gg)
    (hxx : 0 < xx) (hne : 1 - xx ≠ 0) (hne1 : nn * xx / (1 - xx) + nn ≠ 0) :
    q * gg + nn * xx / (1 - xx) * ((-th) * log xx) + th * (nn * xx / (1 - xx) * log (nn * xx / (1 - xx) / (nn * xx / (1 - xx) + nn)) + nn * log (nn / (nn * xx / (1 - xx) + nn))) = q * gg + nn * th * log (1 - xx) := by
  field_simp
  ring

end GibbsEnergyOfMosDecomposingInto
